import Mathlib

/-!
# Preferential solvation from Kirkwood-Buff integrals

A single solute particle S sits in a uniform fluid mixture of A and B. V is the volume of a sphere centred on S, solute core included, beyond which both solvent densities have their bulk values. The bulk mole fraction of B is y, that of A is 1 − y, and z is the total bulk number density. The Kirkwood-Buff integrals of S with A and with B are a and g: each is the integral over space of the solute–solvent pair distribution function minus 1. Both are taken as positive where they appear as variables. The mean number of molecules of a species in the sphere is its bulk number density times the sum of V and its integral. The local mole fraction of B is the mean number of B in the sphere divided by the mean number of all solvent molecules there.
-/

open Real

namespace PreferentialSolvationFromKirkwoodBuffIntegrals

/-- The local mole fraction of B minus its bulk value equals y(1 − y)(g − a) divided by the sum of V and the mole-fraction-weighted mean of the two Kirkwood-Buff integrals. -/
theorem local_mole_fraction_shift_eq (y V a g : ℝ) (hy : 0 < y) (hV : 0 < V) (ha : 0 < a) (hg : 0 < g)
    (hne : (1 - y) * (V + a) + y * (V + g) ≠ 0) (hne1 : (1 - y) * a + y * g + V ≠ 0) :
    y * (V + g) / ((1 - y) * (V + a) + y * (V + g)) - y = y * (1 - y) * (g - a) / ((1 - y) * a + y * g + V) := by
  field_simp
  ring

/-- If the local mole fraction of B differs from the bulk value, approximating the difference by y(1 − y)(g − a)/V gives a relative error equal to the mole-fraction-weighted mean of the Kirkwood-Buff integrals divided by V. -/
theorem relative_error_of_large_volume_form (y V a g : ℝ) (hy : 0 < y) (hV : 0 < V) (ha : 0 < a) (hg : 0 < g)
    (hne : y * (V + g) / ((1 - y) * (V + a) + y * (V + g)) - y ≠ 0)
    (hne1 : (1 - y) * (V + a) + y * (V + g) ≠ 0) :
    y * (1 - y) * (g - a) / V / (y * (V + g) / ((1 - y) * (V + a) + y * (V + g)) - y) - 1 = ((1 - y) * a + y * g) / V := by
  grind

/-- In an equimolar mixture with Kirkwood-Buff integrals −V/2 for A and −V/4 for B, the local mole fraction of B exceeds its bulk value by 1/10. -/
theorem local_enrichment_with_both_species_depleted (V : ℝ) (hV : 0 < V) (hne : 1 / 2 * (V - V / 2) + 1 / 2 * (V - V / 4) ≠ 0) :
    1 / 2 * (V - V / 4) / (1 / 2 * (V - V / 2) + 1 / 2 * (V - V / 4)) - 1 / 2 = 1 / 10 := by
  field_simp
  ring

end PreferentialSolvationFromKirkwoodBuffIntegrals
